import Mathlib

/-!
# Two identities for the Feynman-parameter denominator of the one-loop electron vertex

An on-shell electron of mass M scatters from four-momentum p to p′ = p + q (ħ = c = 1, metric +,−,−,−). With photon mass λ as infrared regulator and Feynman parameters x, y for the internal electron lines, the one-loop vertex contains the denominator

Δ = (xp + yp′)² + (1 − x − y)λ².

In the first theorem, k is the magnitude of the electron's three-momentum in the Breit frame: p and p′ both have energy √(M² + k²), their momenta along one axis are −k and +k, and q² = −4k².

In the second theorem, k is instead the mass ratio λ/M, w = x + y, and Dw = w² + (1 − w)k² is Δ/M² at q² = 0. The variables x, y, M, w and k are assumed positive.
-/

open Real

namespace TwoIdentitiesForTheFeynmanParameter

/-- In the Breit frame, the Minkowski square of xp + yp′, its squared energy minus its squared three-momentum, equals (x + y)²M² − xy·q² with q² = −4k². -/
theorem weighted_momentum_square_in_breit_frame (x y k M : ℝ) (hx : 0 < x) (hy : 0 < y) (hk : 0 < k) (hM : 0 < M) :
    (x + y) ^ 2 * (M ^ 2 + k ^ 2) - (y - x) ^ 2 * k ^ 2 = (x + y) ^ 2 * M ^ 2 - x * y * ((-4) * k ^ 2) := by
  ring

/-- The dimensionless denominator Dw at q² = 0, minus (w² + k²)/2, equals (w − k)²/2 + wk(1 − k), where k is the ratio of photon mass to electron mass. -/
theorem denominator_minus_half_sum_of_squares (w k Dw : ℝ) (hw : 0 < w) (hk : 0 < k) (eDw : Dw = w ^ 2 + (1 - w) * k ^ 2) :
    Dw - (w ^ 2 + k ^ 2) / 2 = (w - k) ^ 2 / 2 + w * k * (1 - k) := by
  subst eDw
  ring

end TwoIdentitiesForTheFeynmanParameter
